# Mean climbing time of a replica that reverses when a swap is rejected

## How much does a rejected swap cost on a ladder of N links?

Take two temperature levels, 0 and 1, and a replica at level 0 that is trying to go up. Each attempt is rejected with probability r_0. After a rejection the replica points downward, spends one step at the bottom turning round, and tries again. If T is its mean time to reach level 1, then

T = 1 + r_0 (1 + T), so T = 1 + 2 r_0/(1 - r_0).

A rejection costs two steps here, the failed attempt and the turn.

Now let the levels run from 0 to N. The replica keeps its direction as long as it moves. Across the link between i and i+1, in either direction, it moves with a fixed probability 1 - r_i, where 0 ≤ r_i < 1, independently of its past; otherwise it stays and reverses. At the ends it reverses. I believe that the mean time from upward-moving at level 0 to the first arrival at level N is

N + 2 ∑_{i<N} (i+1) r_i/(1 - r_i).

I would like to see this derived rigorously and checked by machine. I also want it to be a statement about mean times, and not only about a linear system that they are supposed to satisfy. Can that be done in Lean?

## Each rejection on the way up from level i costs 2(i+1) steps on average

Yes, with the mean time represented in Lean as the limit of capped means given by a recursion; the link to random trajectories is argued in words and not formalised. Write U_i for the mean remaining time of an upward mover at level i, and D_i for that of a downward mover. The clock stops at level N, so U_N = D_N = 0. Suppose for now that all these means are finite. Conditioning on the first step gives, for N ≥ 1,

U_i = 1 + (1 - r_i) U_{i+1} + r_i D_i, for i < N,

D_0 = 1 + U_0,

D_{i+1} = 1 + (1 - r_i) D_i + r_i U_{i+1}, for i+1 < N.

Add the first and third equations. The two terms in U_{i+1} have weights 1 - r_i and r_i, and so have the two terms in D_i. The rejection probability therefore disappears:

U_i + D_{i+1} = 2 + U_{i+1} + D_i,

D_{i+1} - U_{i+1} = (D_i - U_i) + 2.

Since D_0 - U_0 = 1, it follows that

D_i - U_i = 2i + 1, for i < N.

A downward mover at level i has to become an upward mover at level i before it can climb further, and on average this detour takes 2i+1 steps, whatever the rejection probabilities are, as long as each is below 1.

Put this into the equation for U_i:

U_i = 1 + (1 - r_i) U_{i+1} + r_i (U_i + 2i + 1),

(1 - r_i)(U_i - U_{i+1}) = 1 + r_i (2i + 1) = (1 - r_i) + 2(i+1) r_i.

Because r_i < 1, we may divide by 1 - r_i:

U_i - U_{i+1} = 1 + 2(i+1) r_i/(1 - r_i).

The ratio r_i/(1 - r_i) is the mean number of rejections before the first acceptance. Each rejection costs the failed attempt plus the detour, 2(i+1) steps together. Summing over i from 0 to N-1 and using U_N = 0 gives the claimed formula, which for N = 0 correctly reads 0.

It remains to justify the finiteness. Let T be the random arrival time from a given start, and let m_n be the mean of min(T, n), which is finite for every n. Then m_0 = 0, and m_{n+1} follows from m_n by the right-hand side of the first-step equations. These capped means increase with n. The values just found, with D_i = U_i + 2i + 1 below level N and U_N = D_N = 0, do solve the first-step equations, because the steps of the calculation can be reversed. They are nonnegative, so they lie above m_0, and since the right-hand side preserves order, they lie above every m_n. The capped means therefore converge, and by monotone convergence their limit is the mean of T. Each equation involves only finitely many terms, so the limit satisfies the same equations and must have the value computed above.

The complete file follows this route.

```lean
import Mathlib

open Filter Topology

namespace PersistentReplicaWalk

noncomputable section

/-- Average of `u` after one step of the walker. The direction is `true` for upward and `false`
for downward; `r i` is the probability of reversing at the link between `i` and `i + 1`. -/
def nextMean (r : ℕ → ℝ) (u : Bool → ℕ → ℝ) : Bool → ℕ → ℝ
  | true, i => (1 - r i) * u true (i + 1) + r i * u false i
  | false, 0 => u true 0
  | false, i + 1 => (1 - r i) * u false i + r i * u true (i + 1)

/-- Right-hand side of the first-step equations: below level `N` one step is counted and the
walk goes on, at level `N` the clock has stopped. -/
def firstStep (N : ℕ) (r : ℕ → ℝ) (u : Bool → ℕ → ℝ) (d : Bool) (i : ℕ) : ℝ :=
  if i < N then 1 + nextMean r u d i else 0

/-- The function `u` of direction and level solves the first-step equations. -/
def SolvesFirstStep (N : ℕ) (r : ℕ → ℝ) (u : Bool → ℕ → ℝ) : Prop :=
  ∀ d i, u d i = firstStep N r u d i

/-- Mean of the smaller of `n` and the arrival time at level `N`, by recursion on `n`. -/
def cappedTime (N : ℕ) (r : ℕ → ℝ) : ℕ → Bool → ℕ → ℝ
  | 0 => fun _ _ => 0
  | n + 1 => firstStep N r (cappedTime N r n)

/-- The cost `1 + 2 (i + 1) r_i / (1 - r_i)` of the link between `i` and `i + 1`. -/
def linkCost (r : ℕ → ℝ) (i : ℕ) : ℝ := 1 + 2 * (((i : ℝ) + 1) * r i / (1 - r i))

/-- Candidate arrival times: the sum of the link costs still ahead, plus `2 i + 1` for a
downward-moving walker below level `N`. -/
def arrivalTime (N : ℕ) (r : ℕ → ℝ) : Bool → ℕ → ℝ
  | true, i => ∑ j ∈ Finset.Ico i N, linkCost r j
  | false, i => if i < N then ∑ j ∈ Finset.Ico i N, linkCost r j + (2 * (i : ℝ) + 1) else 0

/-- The link cost with its denominator cleared. -/
theorem linkCost_mul (r : ℕ → ℝ) (i : ℕ) (h : r i < 1) :
    (1 - r i) * linkCost r i = 1 + r i * (2 * (i : ℝ) + 1) := by
  have h1 : 1 - r i ≠ 0 := by linarith
  have e : (1 - r i) * (((i : ℝ) + 1) * r i / (1 - r i)) = ((i : ℝ) + 1) * r i :=
    mul_div_cancel₀ _ h1
  unfold linkCost
  linear_combination 2 * e

/-- In every solution of the first-step equations, the downward value at a level `i` below `N`
exceeds the upward value at the same level by exactly `2 i + 1`. -/
theorem direction_gap {N : ℕ} {r : ℕ → ℝ} {u : Bool → ℕ → ℝ} (hu : SolvesFirstStep N r u)
    (i : ℕ) (hi : i < N) : u false i = u true i + (2 * (i : ℝ) + 1) := by
  induction i with
  | zero =>
    have h := hu false 0
    simp only [firstStep, nextMean, if_pos hi] at h
    push_cast
    linarith
  | succ i ih =>
    have hi' : i < N := by omega
    have down := hu false (i + 1)
    have up := hu true i
    simp only [firstStep, nextMean, if_pos hi] at down
    simp only [firstStep, nextMean, if_pos hi'] at up
    push_cast
    linear_combination down + up + ih hi'

/-- Every solution of the first-step equations gives the time
`N + 2 ∑ (i + 1) r_i / (1 - r_i)` for the upward-moving walker at level `0`. -/
theorem time_of_solvesFirstStep {N : ℕ} {r : ℕ → ℝ} {u : Bool → ℕ → ℝ}
    (hr : ∀ i < N, r i < 1) (hu : SolvesFirstStep N r u) :
    u true 0 = N + 2 * ∑ i ∈ Finset.range N, ((i : ℝ) + 1) * r i / (1 - r i) := by
  -- climbing one link costs `linkCost`
  have link : ∀ i < N, u true i = u true (i + 1) + linkCost r i := by
    intro i hi
    have h1 : 1 - r i ≠ 0 := by linarith [hr i hi]
    have up := hu true i
    simp only [firstStep, nextMean, if_pos hi] at up
    apply mul_left_cancel₀ h1
    linear_combination up + r i * direction_gap hu i hi - linkCost_mul r i (hr i hi)
  -- the links are added up
  have tele : ∀ k ≤ N, u true 0 = u true k + ∑ i ∈ Finset.range k, linkCost r i := by
    intro k
    induction k with
    | zero => intro _; simp
    | succ k ih =>
      intro hk
      rw [Finset.sum_range_succ]
      linarith [ih (by omega), link k (by omega)]
  have hN : u true N = 0 := by
    have h := hu true N
    simpa [firstStep] using h
  rw [tele N le_rfl, hN]
  simp [linkCost, Finset.sum_add_distrib, Finset.mul_sum]

/-- If `r i < 1` for all `i < N`, the candidate arrival times solve the first-step equations. -/
theorem arrivalTime_solves {N : ℕ} {r : ℕ → ℝ} (hr : ∀ i < N, r i < 1) :
    SolvesFirstStep N r (arrivalTime N r) := by
  intro d i
  unfold firstStep
  split_ifs with hi
  · rcases d with _ | _
    · rcases i with _ | i
      · simp only [arrivalTime, nextMean, if_pos hi]
        push_cast
        ring
      · have hi' : i < N := by omega
        have hS := Finset.sum_eq_sum_Ico_succ_bot hi' (linkCost r)
        simp only [arrivalTime, nextMean, if_pos hi, if_pos hi', hS]
        push_cast
        linear_combination -linkCost_mul r i (hr i hi')
    · have hS := Finset.sum_eq_sum_Ico_succ_bot hi (linkCost r)
      simp only [arrivalTime, nextMean, if_pos hi, hS]
      linear_combination linkCost_mul r i (hr i hi)
  · rcases d with _ | _
    · simp only [arrivalTime, if_neg hi]
    · simp only [arrivalTime]
      rw [Finset.Ico_eq_empty_of_le (not_lt.mp hi), Finset.sum_empty]

/-- If `0 ≤ r i < 1` for all `i < N`, then `firstStep` preserves the pointwise order `≤`. -/
theorem firstStep_mono {N : ℕ} {r : ℕ → ℝ} (h0 : ∀ i < N, 0 ≤ r i) (h1 : ∀ i < N, r i < 1)
    {u v : Bool → ℕ → ℝ} (h : ∀ d i, u d i ≤ v d i) (d : Bool) (i : ℕ) :
    firstStep N r u d i ≤ firstStep N r v d i := by
  unfold firstStep
  split_ifs with hi
  · rcases d with _ | _
    · rcases i with _ | i
      · simp only [nextMean]
        linarith [h true 0]
      · have hi' : i < N := by omega
        simp only [nextMean]
        linarith [mul_le_mul_of_nonneg_left (h false i) (sub_nonneg.mpr (h1 i hi').le),
          mul_le_mul_of_nonneg_left (h true (i + 1)) (h0 i hi')]
    · simp only [nextMean]
      linarith [mul_le_mul_of_nonneg_left (h true (i + 1)) (sub_nonneg.mpr (h1 i hi).le),
        mul_le_mul_of_nonneg_left (h false i) (h0 i hi)]
  · exact le_rfl

/-- If `0 ≤ r i < 1` for all `i < N`, the mean arrival time at level `N`, starting upward-moving at
level `0` and obtained as the limit of the capped means, is `N + 2 ∑ (i + 1) r_i / (1 - r_i)`. -/
theorem mean_arrival_time {N : ℕ} {r : ℕ → ℝ} (h0 : ∀ i < N, 0 ≤ r i) (h1 : ∀ i < N, r i < 1) :
    Tendsto (fun n => cappedTime N r n true 0) atTop
      (𝓝 (N + 2 * ∑ i ∈ Finset.range N, ((i : ℝ) + 1) * r i / (1 - r i))) := by
  have sum_nonneg : ∀ i, 0 ≤ ∑ j ∈ Finset.Ico i N, linkCost r j := by
    intro i
    apply Finset.sum_nonneg
    intro j hj
    have hj' := (Finset.mem_Ico.mp hj).2
    have : 0 ≤ ((j : ℝ) + 1) * r j / (1 - r j) :=
      div_nonneg (mul_nonneg (by positivity) (h0 j hj')) (sub_nonneg.mpr (h1 j hj').le)
    unfold linkCost
    linarith
  -- the capped means grow with the cap and stay below the explicit solution
  have mono : ∀ n d i, cappedTime N r n d i ≤ cappedTime N r (n + 1) d i := by
    intro n
    induction n with
    | zero =>
      intro d i
      rcases d with _ | _ <;> rcases i with _ | i <;>
        simp only [cappedTime, firstStep, nextMean] <;> split_ifs <;> norm_num
    | succ n ih => exact firstStep_mono h0 h1 ih
  have bound : ∀ n d i, cappedTime N r n d i ≤ arrivalTime N r d i := by
    intro n
    induction n with
    | zero =>
      intro d i
      rcases d with _ | _
      · simp only [cappedTime, arrivalTime]
        split_ifs
        · have := sum_nonneg i
          positivity
        · exact le_rfl
      · exact sum_nonneg i
    | succ n ih =>
      intro d i
      rw [arrivalTime_solves h1 d i]
      exact firstStep_mono h0 h1 ih d i
  have lim : ∀ d i, Tendsto (fun n => cappedTime N r n d i) atTop
      (𝓝 (⨆ n, cappedTime N r n d i)) := fun d i =>
    tendsto_atTop_ciSup (monotone_nat_of_le_succ fun n => mono n d i)
      ⟨arrivalTime N r d i, by rintro _ ⟨n, rfl⟩; exact bound n d i⟩
  -- the limit solves the first-step equations
  have solves : SolvesFirstStep N r (fun d i => ⨆ n, cappedTime N r n d i) := by
    intro d i
    refine tendsto_nhds_unique ((lim d i).comp (tendsto_add_atTop_nat 1)) ?_
    change Tendsto (fun n => firstStep N r (cappedTime N r n) d i) atTop _
    unfold firstStep
    split_ifs with hi
    · rcases d with _ | _
      · rcases i with _ | i
        · exact (lim true 0).const_add 1
        · exact (((lim false i).const_mul _).add ((lim true (i + 1)).const_mul _)).const_add 1
      · exact (((lim true (i + 1)).const_mul _).add ((lim false i).const_mul _)).const_add 1
    · exact tendsto_const_nhds
  rw [← time_of_solvesFirstStep h1 solves]
  exact lim true 0

/-- With the same reversal probability `ρ < 1` at every link, the mean arrival time at level `N`,
starting upward-moving at level `0` and obtained as the limit of the capped means, is `N + N (N + 1)
ρ / (1 - ρ)`. -/
theorem mean_arrival_time_uniform (N : ℕ) {ρ : ℝ} (h0 : 0 ≤ ρ) (h1 : ρ < 1) :
    Tendsto (fun n => cappedTime N (fun _ => ρ) n true 0) atTop
      (𝓝 (N + N * (N + 1) * (ρ / (1 - ρ)))) := by
  have hs : ∀ M : ℕ, 2 * ∑ i ∈ Finset.range M, ((i : ℝ) + 1) * ρ / (1 - ρ)
      = M * (M + 1) * (ρ / (1 - ρ)) := by
    intro M
    induction M with
    | zero => simp
    | succ M ih =>
      rw [Finset.sum_range_succ, mul_add, ih]
      push_cast
      ring
  rw [← hs N]
  exact mean_arrival_time (fun _ _ => h0) (fun _ _ => h1)

end

end PersistentReplicaWalk
```

```lean
#print axioms PersistentReplicaWalk.mean_arrival_time_uniform
```

```
'PersistentReplicaWalk.mean_arrival_time_uniform' depends on axioms: [propext, Classical.choice, Quot.sound]
```

**What the definitions say.** The direction is a `Bool`, with `true` for upward, and the level is a natural number. The function `r : ℕ → ℝ` assigns to `i` the rejection probability of the link between `i` and `i + 1`, and the same value serves for crossing it upward and downward. `nextMean` averages a function of direction and level over one step of the walk. `firstStep` adds the step just taken when the level is below `N`, and returns 0 otherwise. The reversal at the top thus plays no role, and the values of `r` from index `N` on are irrelevant. `SolvesFirstStep` says that a function satisfies all the first-step equations.

`cappedTime N r n d i` is the mean of min(T, n) for a walker that starts with direction `d` at level `i`, given by its recursion in `n`. The theorem `mean_arrival_time` states that if 0 ≤ r_i < 1 for every i < N, then `cappedTime N r n true 0` tends to the formula as n grows. The condition r_i < 1 means that no link is completely blocked.

The file does not build a probability space of trajectories. That the recursion gives the mean of min(T, n), and that its limit is the mean of T, rests on ordinary conditioning and monotone convergence, which I use here as the reading of the definition.

The physical idealisation lies in the fixed, independent rejection probabilities. With swaps attempted alternately on even and odd links, a replica does keep its direction after an accepted swap and reverse after a rejected one, so the formula estimates its climbing time in such a simulation to the extent that successive swap outcomes are independent with constant probabilities per link. In a real run the outcomes can be correlated, when the configurations do not relax between swap attempts.

**How the proof follows the algebra.** `direction_gap` is the statement D_i - U_i = 2i + 1, by induction on the level. In its last line, `linear_combination down + up + ih hi'` adds the two first-step equations and the induction hypothesis, exactly as above. It needs no condition on `r`.

`linkCost_mul` is the cost of one link multiplied through by 1 - r_i. In `time_of_solvesFirstStep`, the step `link` inserts the gap into the upward equation and cancels the factor 1 - r_i with `mul_left_cancel₀`. The step `tele` adds up the links, and `hN` supplies U_N = 0. The result holds for every solution of the equations, but does not by itself show that there is one.

`arrivalTime` is the explicit candidate: the link costs still ahead, plus 2i + 1 for a downward mover below level N. `arrivalTime_solves` verifies the equations case by case, splitting off the first term of the sum with `Finset.sum_eq_sum_Ico_succ_bot` where a link is crossed. `firstStep_mono` shows that the right-hand side preserves order. It uses r_i ≥ 0, since both weights must be nonnegative; the same condition is used again in `mean_arrival_time` to show that the candidate is nonnegative.

In `mean_arrival_time`, the steps `mono` and `bound` are inductions on the cap n. The first compares successive capped means, the second compares them with `arrivalTime`. The step `solves` passes to the limit in the equations, after which `time_of_solvesFirstStep` identifies the value.

**From a bounded sequence to a solution.** The proof turns on `tendsto_atTop_ciSup`, which says that an increasing sequence that is bounded above converges to its supremum. In the real numbers the bound has to be supplied, and this is the task of `arrivalTime`: the term `⟨arrivalTime N r d i, ...⟩` hands over the upper bound together with the proof that it is one.

The limit is then known only as a supremum, `⨆ n, cappedTime N r n d i`. To show that these suprema solve the first-step equations, the proof looks at the shifted sequence n ↦ m_{n+1} in two ways. As a shift of a convergent sequence, it has the same limit, which is the left-hand side of the equation. By the definition of `cappedTime`, it is also `firstStep` applied to m_n, and this converges to `firstStep` applied to the limits, because it is built from sums and constant multiples. `tendsto_nhds_unique` says that a sequence of real numbers has at most one limit, so the two sides agree.

**Equal rejection probabilities.** If every link has the same rejection probability ρ, then ∑_{i<N} (i+1) = N(N+1)/2 and the mean time becomes

N + N(N+1) ρ/(1 - ρ).

This is `mean_arrival_time_uniform`. For ρ = 0 the replica climbs straight up in N steps. For a fixed ρ > 0 the time grows quadratically with N, because a rejection higher up the ladder leads to a longer detour. With N = 1 the formula returns the value 1 + 2ρ/(1 - ρ) of your two-level example.
